import Mathlib

/-!
# Energy transfer from an ion to a target atom in a head-on elastic collision

An ion of mass M1 and speed vel collides elastically with a target atom of mass M2 at rest. Both masses and the speed are positive. The centre of mass moves with speed M1·vel/(M1 + M2). The target atom leaves the collision with at most twice this speed, 2·M1·vel/(M1 + M2), and reaches it when the collision is head-on. The ion then has the velocity (M1 − M2)·vel/(M1 + M2) along its original direction, where a negative value means that it moves backwards. The kinetic energy of the ion before the collision is M1·vel²/2.
-/

open Real

namespace EnergyTransferFromAnIonTo

/-- A target atom that moves at twice the centre-of-mass speed has a kinetic energy of 4·M1·M2/(M1 + M2)² times the initial kinetic energy of the ion. -/
theorem target_energy_at_twice_center_of_mass_speed (M1 M2 vel : ℝ) (hM1 : 0 < M1) (hM2 : 0 < M2) (hvel : 0 < vel) :
    M2 * (2 * M1 * vel / (M1 + M2)) ^ 2 / 2 = 4 * M1 * M2 / (M1 + M2) ^ 2 * (M1 * vel ^ 2 / 2) := by
  field_simp
  ring

/-- With the velocities after a head-on collision, the kinetic energies of the ion and the target atom add up to the initial kinetic energy of the ion. -/
theorem head_on_velocities_conserve_kinetic_energy (M1 M2 vel : ℝ) (hM1 : 0 < M1) (hM2 : 0 < M2) (hvel : 0 < vel) :
    M1 * vel ^ 2 / 2 = M1 * ((M1 - M2) * vel / (M1 + M2)) ^ 2 / 2 + M2 * (2 * M1 * vel / (M1 + M2)) ^ 2 / 2 := by
  field_simp
  ring

end EnergyTransferFromAnIonTo
